import Mathlib

/-!
# The zone axis of two lattice planes satisfies the Weiss zone law for both

In a crystal lattice with basis vectors a, b, c of arbitrary lengths and angles, the Weiss zone law states that the planes with Miller indices (hkl) are parallel to the lattice row [uvw], which runs along ua + vb + wc, exactly when hu + kv + lw = 0. This law is taken as given.

Here h1, k1, l1 and h2, k2, l2 are the Miller indices of two families of planes. S1, S2, S3 are the components of the cross product of these two index triples: S1 = k1·l2 − l1·k2, S2 = l1·h2 − h1·l2, S3 = h1·k2 − k1·h2. For non-parallel families they give the zone axis, the direction in which the planes meet, as u : v : w = S1 : S2 : S3, with no common factor removed. Miller indices are integers; the theorems are algebraic identities stated for real numbers.
-/

open Real

namespace TheZoneAxisOfTwoLattice

/-- The cross product (S1, S2, S3) of the two triples of Miller indices satisfies the zone law equation for the first family of planes: h1·S1 + k1·S2 + l1·S3 = 0. -/
theorem zone_axis_satisfies_zone_law_for_first_plane (h1 k1 l1 h2 k2 l2 S1 S2 S3 : ℝ) (eS1 : S1 = k1 * l2 - l1 * k2)
    (eS2 : S2 = l1 * h2 - h1 * l2) (eS3 : S3 = h1 * k2 - k1 * h2) :
    h1 * S1 + k1 * S2 + l1 * S3 = 0 := by
  subst eS3 eS2 eS1
  ring

/-- The cross product (S1, S2, S3) of the two triples of Miller indices satisfies the zone law equation for the second family of planes: h2·S1 + k2·S2 + l2·S3 = 0. -/
theorem zone_axis_satisfies_zone_law_for_second_plane (h1 k1 l1 h2 k2 l2 S1 S2 S3 : ℝ) (eS1 : S1 = k1 * l2 - l1 * k2)
    (eS2 : S2 = l1 * h2 - h1 * l2) (eS3 : S3 = h1 * k2 - k1 * h2) :
    h2 * S1 + k2 * S2 + l2 * S3 = 0 := by
  subst eS3 eS2 eS1
  ring

end TheZoneAxisOfTwoLattice
